import Mathlib

/-!
# Strain and curvature of a wafer under a stressed film

A wafer of thickness hh and biaxial modulus M carries a thin front film with force per length f (stress times thickness, tension positive). A back film has force per length b: 0 if absent, f if identical. Assume linear elasticity, small deflections and negligible film stiffness. At height z from the midplane towards the front, the in-plane strain is e + κ·z. The free wafer's energy-minimising values, e = −(f + b)/(M·hh) and κ = −6(f − b)/(M·hh²), are taken as given. A frictionless chuck imposes zero curvature and leaves e unchanged. A front mark at radius r moves outward by r times the front strain, which is the magnification.

For a cubic (001) wafer, M = C₁₁ + C₁₂ − 2C₁₂²/C₁₁. For an isotropic wafer with Young's modulus Ey and Poisson ratio nu, c11iso and c12iso denote the elastic constants C₁₁ and C₁₂.
-/

open Real

namespace StrainAndCurvatureOfAWafer

/-- With the isotropic elastic constants written in terms of Ey and nu, the biaxial modulus c11iso + c12iso − 2·c12iso²/c11iso equals Ey/(1 − nu). -/
theorem isotropic_biaxial_modulus (Ey nu c11iso c12iso : ℝ) (hEy : 0 < Ey) (hnu : 0 < nu)
    (hne : (1 + nu) * (1 - 2 * nu) ≠ 0) (hne1 : c11iso ≠ 0) (hne2 : 1 - nu ≠ 0)
    (ec11iso : c11iso = Ey * (1 - nu) / ((1 + nu) * (1 - 2 * nu)))
    (ec12iso : c12iso = Ey * nu / ((1 + nu) * (1 - 2 * nu))) :
    c11iso + c12iso - 2 * c12iso ^ 2 / c11iso = Ey / (1 - nu) := by
  subst ec12iso ec11iso
  grind

/-- For a front film alone, κ·hh·r/6, with κ the curvature of the free wafer, equals the outward displacement e·r of a mark on the chucked wafer. -/
theorem chucked_displacement_from_free_curvature (f M hh r : ℝ) (hM : 0 < M) (hhh : 0 < hh) (hr : 0 < r) :
    (-6) * (f - 0) / (M * hh ^ 2) * hh * r / 6 = (-(f + 0)) / (M * hh) * r := by
  field_simp
  ring

/-- With identical films on the front and back, the in-plane strain e + κ·z equals −2f/(M·hh) at every height z. -/
theorem identical_films_give_uniform_strain (z f M hh : ℝ) (hM : 0 < M) (hhh : 0 < hh) :
    (-(f + f)) / (M * hh) + (-6) * (f - f) / (M * hh ^ 2) * z = (-2) * f / (M * hh) := by
  ring

/-- For a front film alone, the front strain e + κ·hh/2 of the free wafer is four times the strain e of the chucked wafer. -/
theorem free_front_strain_is_four_times_chucked_strain (f M hh : ℝ) (hM : 0 < M) (hhh : 0 < hh) :
    (-(f + 0)) / (M * hh) + (-6) * (f - 0) / (M * hh ^ 2) * hh / 2 = 4 * ((-(f + 0)) / (M * hh)) := by
  field_simp
  ring

end StrainAndCurvatureOfAWafer
